import Mathlib

/-!
# Direct injection from a photodiode into a readout transistor

A reverse-biased photodiode feeds its current into the source of a MOSFET in subthreshold saturation. The transistor current is i0·exp((vp − vs)/ut), where i0 is a current prefactor, vs the source potential, vp a potential set by the fixed gate, and ut = kT/q the thermal voltage. The diode current at reverse bias v is il + isx·(1 − exp(−v/ut)) + v/rsh, with photocurrent il, saturation current isx and shunt resistance rsh.

For small signals, g is minus the derivative of the transistor current with respect to vs, r is the reciprocal of the derivative of the diode current with respect to v, and cc is the constant capacitance from the source node to fixed potentials. The fraction of a photocurrent signal that enters the transistor at angular frequency ω is taken as g/(g + 1/r + jω·cc). The bandwidth is f3 = (1 + g·r)/(2π·r·cc).
-/

open Real

namespace DirectInjectionFromAPhotodiodeInto

/-- Minus the derivative of the subthreshold transistor current with respect to the source potential equals that current divided by the thermal voltage. -/
theorem source_transconductance_eq_current_div_thermal_voltage (i0 vp vs ut : ℝ) (hi0 : 0 < i0) (hvp : 0 < vp) (hvs : 0 < vs) (hut : 0 < ut) :
    -deriv (fun vs ↦ i0 * exp ((vp - vs) / ut)) vs = i0 * exp ((vp - vs) / ut) / ut := by
  have hder : HasDerivAt (fun vs ↦ i0 * exp ((vp - vs) / ut)) _ vs :=
    (((hasDerivAt_id' _).const_sub vp).div_const ut).exp.const_mul i0
  rw [hder.deriv]
  ring

/-- The derivative of the diode current with respect to reverse bias, at fixed photocurrent, is the shunt conductance 1/rsh plus the junction term (isx/ut)·exp(−v/ut). -/
theorem deriv_diode_current_eq_dynamic_conductance (ut il isx rsh v : ℝ) (hut : 0 < ut) (hil : 0 < il) (hisx : 0 < isx) (hrsh : 0 < rsh)
    (hv : 0 < v) :
    deriv (fun v ↦ il + isx * (1 - exp ((-v) / ut)) + v / rsh) v = 1 / rsh + isx / ut * exp ((-v) / ut) := by
  have hder : HasDerivAt (fun v ↦ il + isx * (1 - exp ((-v) / ut)) + v / rsh) _ v :=
    (((((hasDerivAt_id' _).fun_neg.div_const ut).exp.const_sub 1).const_mul isx).const_add il).fun_add ((hasDerivAt_id' _).div_const rsh)
  rw [hder.deriv]
  ring

/-- At the frequency f3, the squared magnitude of the injected fraction is half the square of its zero-frequency value g·r/(1 + g·r). -/
theorem injected_fraction_sq_at_bandwidth_eq_half (g r cc f3 : ℝ) (hg : 0 < g) (hr : 0 < r) (hcc : 0 < cc)
    (ef3 : f3 = (1 + g * r) / (2 * π * r * cc)) :
    g ^ 2 / ((g + 1 / r) ^ 2 + (2 * π * f3 * cc) ^ 2) = (g * r / (1 + g * r)) ^ 2 / 2 := by
  subst ef3
  field_simp
  ring

/-- The zero-frequency injection efficiency times the bandwidth equals g/(2π·cc), an expression without the diode resistance r. -/
theorem efficiency_mul_bandwidth_eq (g r cc f3 : ℝ) (hg : 0 < g) (hr : 0 < r) (hcc : 0 < cc)
    (ef3 : f3 = (1 + g * r) / (2 * π * r * cc)) :
    g * r / (1 + g * r) * f3 = g / (2 * π * cc) := by
  subst ef3
  field_simp

end DirectInjectionFromAPhotodiodeInto
